import Mathlib

/-!
# Langmuir coverage and adsorption–desorption noise in reading a gas concentration

A surface with N identical, independent sites, each empty or holding one molecule, is in its stationary state with a vapour of constant number density x. An empty site fills at the rate u·x, where u is the adsorption constant, and an occupied site empties at the desorption rate k. The equilibrium coverage is the Langmuir value ql = u·x/(u·x + k). The symbol n is the product of N and the averaging time; u, x, k and n are positive.

The concentration is estimated linearly from the time-averaged number of adsorbed molecules, using the slope of the coverage with respect to x. With noise from adsorption and desorption alone, and averaging long compared with 1/(u·x + k), the estimate has relative variance 2/(n·k·ql). This expression is taken as given here.
-/

open Real

namespace LangmuirCoverageAndAdsorptionDesorptionNoise

/-- The derivative of the Langmuir coverage with respect to the number density x, at fixed u and k, equals ql·(1 − ql)/x. -/
theorem langmuir_coverage_slope (u x k ql : ℝ) (hu : 0 < u) (hx : 0 < x) (hk : 0 < k) (eql : ql = u * x / (u * x + k)) :
    deriv (fun x ↦ u * x / (u * x + k)) x = ql * (1 - ql) / x := by
  subst eql
  have hder : HasDerivAt (fun x ↦ u * x / (u * x + k)) _ x :=
    ((hasDerivAt_id' _).const_mul u).fun_div (((hasDerivAt_id' _).const_mul u).add_const k) (by positivity)
  rw [hder.deriv]
  field_simp

/-- At the Langmuir coverage, the expression 2/(n·k·ql) for the long-time relative variance of the concentration equals 2/n times the sum of a site's mean empty wait 1/(u·x) and mean occupied stay 1/k. -/
theorem relative_variance_expression_in_terms_of_rates (u x k n ql : ℝ) (hu : 0 < u) (hx : 0 < x) (hk : 0 < k) (hn : 0 < n)
    (eql : ql = u * x / (u * x + k)) :
    2 / (n * k * ql) = 2 / n * (1 / (u * x) + 1 / k) := by
  subst eql
  field_simp
  ring

end LangmuirCoverageAndAdsorptionDesorptionNoise
